import Mathlib

/-!
# Capillary condensation between parallel walls: steps toward the Kelvin humidity limit

An ideal vapour at relative humidity x can condense to an incompressible liquid between parallel walls a distance gs apart. Vs is the liquid's molar volume, RTs the gas constant times temperature, ps the saturation pressure, G the surface tension and ct the contact angle's cosine. Replacing vapour by liquid costs grand potential per volume P = −(RTs/Vs)[ln x + (ps·Vs/RTs)(1−x)].

For two layers of thickness gs/2, each empty (sᵢ=0) or full (sᵢ=1), the grand potential per wall area relative to the empty gap is (P·gs/2 − G·ct)(s₁+s₂) + G(s₁−s₂)².

Stretching a liquid body along the walls changes its grand potential at a rate containing G times the free-surface integral of 1 + n_z² + 4(z/gs)·n_z·ct. Here z is the height above the midplane, n_z the outward unit normal's z component, and nn = |n_z|. The theorems take all their variables positive.
-/

open Real

namespace CapillaryCondensationBetweenParallelWallsSteps

/-- The derivative, with respect to the humidity x, of the grand potential per volume needed to replace vapour by liquid is −(RTs/(Vs·x))(1 − x·ps·Vs/RTs). -/
theorem condensation_cost_derivative_in_humidity (x Vs RTs ps : ℝ) (hx : 0 < x) (hVs : 0 < Vs) (hRTs : 0 < RTs) (hps : 0 < ps) :
    deriv (fun x ↦ (-(RTs / Vs)) * (log x + ps * Vs / RTs * (1 - x))) x = (-(RTs / (Vs * x))) * (1 - x * ps * Vs / RTs) := by
  have hder : HasDerivAt (fun x ↦ (-(RTs / Vs)) * (log x + ps * Vs / RTs * (1 - x))) _ x :=
    (((hasDerivAt_id' _).log (by positivity)).fun_add (((hasDerivAt_id' _).const_sub 1).const_mul (ps * Vs / RTs))).const_mul (-(RTs / Vs))
  rw [hder.deriv]
  field_simp
  ring

/-- With both layers full, the grand potential per wall area is P·gs − 2·G·ct. -/
theorem full_gap_grand_potential (G gs P ct : ℝ) (hG : 0 < G) (hgs : 0 < gs) (hP : 0 < P) (hct : 0 < ct) :
    (P * gs / 2 - G * ct) * (1 + 1) + G * (1 - 1) ^ 2 = P * gs - 2 * G * ct := by
  ring

/-- With the first layer full and the second empty, the grand potential per wall area is half that of the full gap plus the surface tension G. -/
theorem first_layer_full_eq_half_full_gap_value_plus_tension (G gs P ct : ℝ) (hG : 0 < G) (hgs : 0 < gs) (hP : 0 < P) (hct : 0 < ct) :
    (P * gs / 2 - G * ct) * (1 + 0) + G * (1 - 0) ^ 2 = (P * gs - 2 * G * ct) / 2 + G := by
  ring

/-- With the first layer empty and the second full, the grand potential per wall area is P·gs/2 − G·ct + G. -/
theorem second_layer_full_grand_potential (G gs P ct : ℝ) (hG : 0 < G) (hgs : 0 < gs) (hP : 0 < P) (hct : 0 < ct) :
    (P * gs / 2 - G * ct) * (0 + 1) + G * (0 - 1) ^ 2 = P * gs / 2 - G * ct + G := by
  ring

/-- The expression 1 + nn² − 2·ct·nn, which is the stretching integrand at |z| = gs/2 with z and n_z of opposite sign, minus (1 − nn)² equals 2·nn·(1 − ct). -/
theorem stretching_integrand_at_wall_minus_square (ct nn : ℝ) (hct : 0 < ct) (hnn : 0 < nn) :
    1 + nn ^ 2 - 2 * ct * nn - (1 - nn) ^ 2 = 2 * nn * (1 - ct) := by
  ring

end CapillaryCondensationBetweenParallelWallsSteps
